import Mathlib

/-!
# A closed-shell molecule in the electron tail of a metal surface

A closed-shell molecule, held fixed outside a metal, is modelled as a short-range scatterer for independent electrons. Units have ħ = m_e = 1. The scattering length of an electron on the molecule is asc, positive for repulsion. At distance r from the molecule, outside the range of its force, the zero-energy s wave is 1 − asc/r, where the wave without the molecule is 1.

For comparison, the molecule is put at the centre of a hard-walled sphere of radius L. At low energy the s-wave phase shift is taken as −k·asc, with k the wave number, so s level number j has k = jπ/(L − asc).

The metal surface is a step barrier, and z is the distance from the step into the vacuum. Far out, the density of the bare surface's electrons is taken proportional to exp(−2·kap·z)/z², where kap = √(2φ) and φ is the work function.
-/

open Real

namespace AClosedShellMoleculeInThe

/-- For the s wave 1 − asc/r, half the flux of its gradient through a sphere of radius r around the molecule is 2π·asc, whatever the radius. -/
theorem half_flux_of_s_wave_gradient_eq_two_pi_scattering_length (r asc : ℝ) (hr : 0 < r) (hasc : 0 < asc) :
    4 * π * r ^ 2 * deriv (fun r ↦ 1 - asc / r) r / 2 = 2 * π * asc := by
  have hder : HasDerivAt (fun r ↦ 1 - asc / r) _ r :=
    ((hasDerivAt_const _ asc).fun_div (hasDerivAt_id' _) (by positivity)).const_sub 1
  rw [hder.deriv]
  field_simp
  ring

/-- The derivative of the s-level energy (jπ/(L − asc))²/2 with respect to asc, taken at asc = 0, is k²/L, where k = jπ/L is the wave number of the level without the molecule. -/
theorem deriv_s_level_energy_at_zero_scattering_length (L j : ℝ) (hL : 0 < L) (hj : 0 < j) (hne : L - 0 ≠ 0) :
    deriv (fun asc ↦ (j * π / (L - asc)) ^ 2 / 2) 0 = 2 * π * (j * π / L) ^ 2 / (2 * π * L) := by
  have hder : HasDerivAt (fun asc ↦ (j * π / (L - asc)) ^ 2 / 2) _ 0 :=
    (((hasDerivAt_const _ (j * π)).fun_div ((hasDerivAt_id' _).const_sub L) (by positivity)).fun_pow 2).div_const 2
  rw [hder.deriv]
  grind

/-- The negative logarithmic slope in z of the density tail exp(−2·kap·z)/z² is 2·kap + 2/z. -/
theorem neg_log_slope_of_density_tail (z kap : ℝ) (hz : 0 < z) (hkap : 0 < kap) :
    -deriv (fun z ↦ log (exp ((-2) * kap * z) / z ^ 2)) z = 2 * kap + 2 / z := by
  have hder : HasDerivAt (fun z ↦ log (exp ((-2) * kap * z) / z ^ 2)) _ z :=
    (((hasDerivAt_id' _).const_mul ((-2) * kap)).exp.fun_div ((hasDerivAt_id' _).fun_pow 2) (by positivity)).log (by positivity)
  rw [hder.deriv]
  field_simp
  ring

end AClosedShellMoleculeInThe
